import Mathlib

/-!
# Break-even width of a barrierless intermetallic line against a lined trench

Two trenches have width ws, height hs and length Ls. One holds a core of conductivity sc, a layer of thickness ts and conductivity sb on each sidewall, and a bare floor; its conductance is Gl. The other is filled with an intermetallic of conductivity si; its conductance is Gi. Current is steady and obeys a local Ohm's law with width-independent conductivities, the surroundings are insulating, and the end faces are held at potentials Vs and 0. The formulas for Gl (core and layers in parallel) and Gi are taken as premises. The break-even width is the width at which Gi = Gl. The ratio rr = si/sc is the core's resistivity divided by the intermetallic's. In the continuum description, x and y are cross-sectional coordinates, z runs along the line, and sig is a local conductivity independent of z.
-/

open Real

namespace BreakEvenWidthOfABarrierless

/-- For sc ≠ si, the intermetallic line's conductance minus the lined trench's equals (hs/Ls)(sc − si)(w* − ws), where w* = 2·ts·(sc − sb)/(sc − si) is the break-even width. -/
theorem conductance_difference_factors_through_break_even_width (sc sb si ws ts hs Ls Gi Gl : ℝ) (hsc : 0 < sc) (hsb : 0 < sb) (hsi : 0 < si)
    (hws : 0 < ws) (hts : 0 < ts) (hhs : 0 < hs) (hLs : 0 < Ls) (hne : sc - si ≠ 0)
    (eGi : Gi = hs / Ls * si * ws) (eGl : Gl = hs / Ls * (sc * (ws - 2 * ts) + 2 * sb * ts)) :
    Gi - Gl = hs / Ls * (sc - si) * (2 * ts * (sc - sb) / (sc - si) - ws) := by
  subst eGl eGi
  field_simp
  ring

/-- For the sample conductivity sig = 1 + x² + xy, at a point with positive coordinates, the linear potential φ = Vs(1 − z/Ls) gives the axial current density −sig·dφ/dz = sig·Vs/Ls. -/
theorem axial_current_density_of_linear_potential_for_sample_conductivity (Vs Ls x y z sig : ℝ) (hVs : 0 < Vs) (hLs : 0 < Ls) (hx : 0 < x) (hy : 0 < y)
    (hz : 0 < z) (esig : sig = 1 + x ^ 2 + x * y) :
    (-sig) * deriv (fun z ↦ Vs * (1 - z / Ls)) z = sig * Vs / Ls := by
  subst esig
  have hder : HasDerivAt (fun z ↦ Vs * (1 - z / Ls)) _ z :=
    (((hasDerivAt_id' _).div_const Ls).const_sub 1).const_mul Vs
  rw [hder.deriv]
  ring

/-- With si = rr·sc and rr ≠ 1, the break-even width 2·ts·(sc − sb)/(sc − si) for conducting sidewall layers equals its value for insulating layers, 2·ts/(1 − rr), multiplied by 1 − sb/sc. -/
theorem break_even_width_eq_insulating_barrier_width_times_factor (sc sb ts rr : ℝ) (hsc : 0 < sc) (hsb : 0 < sb) (hts : 0 < ts) (hrr : 0 < rr)
    (hne : sc - rr * sc ≠ 0) (hne1 : 1 - rr ≠ 0) :
    2 * ts * (sc - sb) / (sc - rr * sc) = 2 * ts / (1 - rr) * (1 - sb / sc) := by
  field_simp

end BreakEvenWidthOfABarrierless
